import Mathlib

/-!
# Mössbauer isomer shift: nuclear size, orbital occupation and electron density inside the nucleus

The Mössbauer isomer shift arises from the change in nuclear size upon excitation. The nucleus is a uniformly charged sphere of radius Rr; when two states are compared, Rr is their mean radius and dR the excited minus ground radius. Zk = Ze²/(4πε₀); r is the electron's distance from the centre.

Two non-interacting electrons fill the lower eigenstate of a metal orbital (energy x) and a ligand orbital (energy 0), coupled by hopping −tt. With Wx = √(x² + 4tt²), its (metal, ligand) amplitudes are proportional to (tt, (x + Wx)/2).

Inside the nucleus, an s½ Dirac orbital, neglecting binding energy and other electrons, is expanded in zz = Zα and mus = 2mc·Rr/ħ (m: electron mass), with y = r/Rr. Through second order, its large component is 1 + G2, its small component F1, and shape is its density divided by the central density.
-/

open Real

namespace MSsbauerIsomerShiftNuclearSize

/-- For uniform spheres of radii Rr + dR/2 and Rr − dR/2, each with mean-square radius 3/5 of its squared radius, 2π/3 times the difference of the mean-square radii equals (4π/5)·Rr²·(dR/Rr) exactly. -/
theorem isomer_shift_nuclear_factor_for_uniform_spheres (Rr dR : ℝ) (hRr : 0 < Rr) (hdR : 0 < dR) :
    2 * π / 3 * 3 / 5 * ((Rr + dR / 2) ^ 2 - (Rr - dR / 2) ^ 2) = 4 * π / 5 * Rr ^ 2 * (dR / Rr) := by
  field_simp
  ring

/-- The occupation of the metal orbital by the two electrons, which is twice its weight 4tt²/(4tt² + (x + Wx)²) in the lower eigenstate, equals 1 − x/Wx. -/
theorem metal_orbital_occupation_closed_form (tt x Wx : ℝ) (htt : 0 < tt) (hne : 4 * tt ^ 2 + (x + Wx) ^ 2 ≠ 0) (hne1 : Wx ≠ 0)
    (eWx : Wx = √(x ^ 2 + 4 * tt ^ 2)) :
    8 * tt ^ 2 / (4 * tt ^ 2 + (x + Wx) ^ 2) = 1 - x / Wx := by
  subst eWx
  grind

/-- At fixed r, the derivative with respect to the nuclear radius Rr of −Zk·(3 − r²/Rr²)/(2Rr), the expression for an electron's potential energy inside the nucleus, is (3Zk/(2Rr²))·(1 − r²/Rr²). -/
theorem interior_potential_derivative_wrt_nuclear_radius (r Rr Zk : ℝ) (hr : 0 < r) (hRr : 0 < Rr) (hZk : 0 < Zk) :
    deriv (fun Rr ↦ (-Zk) * (3 - r ^ 2 / Rr ^ 2) / (2 * Rr)) Rr = 3 * Zk / (2 * Rr ^ 2) * (1 - r ^ 2 / Rr ^ 2) := by
  have hder : HasDerivAt (fun Rr ↦ (-Zk) * (3 - r ^ 2 / Rr ^ 2) / (2 * Rr)) _ Rr :=
    ((((hasDerivAt_const _ (r ^ 2)).fun_div ((hasDerivAt_id' _).fun_pow 2) (by positivity)).const_sub 3).const_mul (-Zk)).fun_div ((hasDerivAt_id' _).const_mul 2) (by positivity)
  rw [hder.deriv]
  field_simp
  ring

/-- For the given first-order small component F1 and second-order correction G2 to the large component, the sum of the squared components kept through second order, 1 + 2·G2 + F1², equals 1 − zz²·(y²/2 − y⁴/10 + y⁶/150) − mus·zz·(y²/2 − y⁴/20). -/
theorem dirac_density_shape_through_second_order (y zz mus F1 G2 shape : ℝ) (hy : 0 < y) (hzz : 0 < zz) (hmus : 0 < mus)
    (eF1 : F1 = (-zz) * (y / 2 - y ^ 3 / 10))
    (eG2 : G2 = (-mus) * zz * (y ^ 2 / 4 - y ^ 4 / 40) - zz ^ 2 * (3 * y ^ 2 / 8 - y ^ 4 / 10 + y ^ 6 / 120))
    (eshape : shape = 1 - zz ^ 2 * (y ^ 2 / 2 - y ^ 4 / 10 + y ^ 6 / 150) - mus * zz * (y ^ 2 / 2 - y ^ 4 / 20)) :
    1 + 2 * G2 + F1 ^ 2 = shape := by
  subst eshape eG2 eF1
  ring

end MSsbauerIsomerShiftNuclearSize
